import Mathlib

/-!
# Carbon vacancy in SiC: the singly charged fraction and its ceiling

Carbon vacancies in SiC have charge states 0, −1, −2 with degeneracies g₀, g₁, g₂. They are dilute, non-interacting and in equilibrium with electrons at Fermi energy μ and temperature T. E₁ and E₂ are the (0/−) and (−/2−) levels without degeneracy terms; k is Boltzmann's constant.

The singly charged fraction f is taken to obey y = 1/f − 1 = p·exp(−v) + q·exp(v), with v = (μ−μB)/kT, p = (g₀/g₁)·exp[(E₁−μB)/kT] and q = (g₂/g₁)·exp[(μB−E₂)/kT]. Samples A, B, C, at one temperature, have Fermi energies μB−δ, μB, μB+δ, and a = δ/kT.

The ceiling of f over all μ is taken as F = 1/(1 + r·exp(w/(2x))), where x = T, r = 2√(g₀g₂)/g₁ and w = −U/k. The pairing energy U = E₂−E₁ is assumed negative.
-/

open Real

namespace CarbonVacancyInSicTheSingly

/-- For three samples with equally spaced Fermi energies, the values of y = 1/f − 1 at v = a and v = −a add up to 2·cosh a times the middle value p + q. That is, yC + yA = 2·yB·cosh a. -/
theorem outer_samples_sum_eq_two_mul_middle_mul_cosh (p q a : ℝ) (hp : 0 < p) (hq : 0 < q) (ha : 0 < a) :
    p * exp (-a) + q * exp a + (p * exp a + q * exp (-a)) = 2 * (p + q) * cosh a := by
  simp only [Real.sinh_eq, Real.cosh_eq, Real.tanh_eq_sinh_div_cosh]
  field_simp
  ring

/-- At fixed degeneracies and fixed negative pairing energy, the derivative of the ceiling F = 1/(1 + r·exp(w/(2x))) with respect to the temperature x is F(1 − F)·w/(2x²). -/
theorem temperature_derivative_of_singly_charged_ceiling (r w x : ℝ) (hr : 0 < r) (hw : 0 < w) (hx : 0 < x) :
    deriv (fun x ↦ 1 / (1 + r * exp (w / (2 * x)))) x = 1 / (1 + r * exp (w / (2 * x))) * (1 - 1 / (1 + r * exp (w / (2 * x)))) * w / (2 * x ^ 2) := by
  have hder : HasDerivAt (fun x ↦ 1 / (1 + r * exp (w / (2 * x)))) _ x :=
    (hasDerivAt_const _ 1).fun_div ((((hasDerivAt_const _ w).fun_div ((hasDerivAt_id' _).const_mul 2) (by positivity)).exp.const_mul r).const_add 1) (by positivity)
  rw [hder.deriv]
  field_simp
  ring

end CarbonVacancyInSicTheSingly
